import Mathlib

/-!
# Conversion and plasma volume in stirred and plug-flow F-atom sources

A plasma source in steady state dissociates a feed molecule to make F atoms. The gas is either perfectly mixed (stirred source) or flows through without mixing along the flow (plug flow). Pressure, gas temperature and dissociation frequency are uniform, the volume flow is constant, and no F atom recombines.

x is the conversion, the fraction of the incoming feed molecules that is dissociated. Xs is the conversion in a stirred source of plasma volume V. n0 is the number density of the feed molecule at the inlet, kap the dissociation frequency of one feed molecule, Q the volume flow, and nu the number of F atoms released per dissociated feed molecule. The dimensionless plasma volume is kap·V/Q.
-/

open Real

namespace ConversionAndPlasmaVolumeInStirred

/-- The dimensionless plasma volume that a stirred source needs for conversion x is x/(1 − x). Its derivative with respect to x is 1/(1 − x)². -/
theorem deriv_stirred_volume_wrt_conversion (x : ℝ) (hx : 0 < x) (hne : 1 - x ≠ 0) (hne1 : (1 - x) ^ 2 ≠ 0) :
    deriv (fun x ↦ x / (1 - x)) x = 1 / (1 - x) ^ 2 := by
  have hder : HasDerivAt (fun x ↦ x / (1 - x)) _ x :=
    (hasDerivAt_id' _).fun_div ((hasDerivAt_id' _).const_sub 1) hne
  rw [hder.deriv]
  ring

/-- The dimensionless plasma volume that plug flow needs for conversion x is ln(1/(1 − x)). Its derivative with respect to x is 1/(1 − x). -/
theorem deriv_plug_flow_volume_wrt_conversion (x : ℝ) (hx : 0 < x) (hne : 1 - x ≠ 0) :
    deriv (fun x ↦ log (1 / (1 - x))) x = 1 / (1 - x) := by
  have hder : HasDerivAt (fun x ↦ log (1 / (1 - x))) _ x :=
    ((hasDerivAt_const _ 1).fun_div ((hasDerivAt_id' _).const_sub 1) hne).log (by positivity)
  rw [hder.deriv]
  field_simp
  ring

end ConversionAndPlasmaVolumeInStirred
